import Mathlib

/-!
# Wall loss and decay length of atoms diffusing into a narrow slot

Dilute atoms diffuse steadily from a plasma into a slot between two parallel walls, closed by a seal. The gas is a continuum at rest, with uniform temperature and pressure. Here ws is the gap width, Ds the constant diffusion coefficient, vb the atoms' mean thermal speed, and ga the probability that an atom striking a surface (wall or seal) is lost.

For a drifting Maxwellian, to first order in the drift, the flux striking a surface is Γ = n·vb/4 + j/2, where n is the density there and j the net flux towards it. The loss condition j = ga·Γ gives j = κ·n, with loss velocity κ = ga·vb/(4 − 2·ga).

Replacing the wall density by the gap average gives a decay length ℓ along the slot, with ℓ² = Ds·ws/(2κ). The penetration depth L is defined by L² = 2·Ds·ws/(ga·vb). Both use the walls' ga.
-/

open Real

namespace WallLossAndDecayLengthOf

/-- The loss velocity κ = ga·vb/(4 − 2·ga) satisfies the surface balance per unit density, ga·(vb/4 + κ/2) = κ: the loss probability times the striking flux equals the net flux. -/
theorem loss_velocity_satisfies_surface_balance (ga vb : ℝ) (hga : 0 < ga) (hvb : 0 < vb) (hne : 4 - 2 * ga ≠ 0) :
    ga * (vb / 4 + ga * vb / (4 - 2 * ga) / 2) = ga * vb / (4 - 2 * ga) := by
  grind

/-- With the loss velocity κ = ga·vb/(4 − 2·ga), the flux striking a surface per unit density, vb/4 + κ/2, equals vb/(4 − 2·ga). -/
theorem striking_flux_per_unit_density (ga vb : ℝ) (hga : 0 < ga) (hvb : 0 < vb) (hne : 4 - 2 * ga ≠ 0) :
    vb / 4 + ga * vb / (4 - 2 * ga) / 2 = vb / (4 - 2 * ga) := by
  grind

/-- The squared decay length of the gap-average approximation, ℓ² = Ds·ws/(2κ), equals the squared penetration depth L² = 2·Ds·ws/(ga·vb) minus Ds·ws/vb. -/
theorem decay_length_sq_eq_penetration_depth_sq_sub_correction (ga vb Ds ws : ℝ) (hga : 0 < ga) (hvb : 0 < vb) (hDs : 0 < Ds) (hws : 0 < ws)
    (hne : 2 * ga * vb / (4 - 2 * ga) ≠ 0) (hne1 : 4 - 2 * ga ≠ 0) :
    Ds * ws / (2 * ga * vb / (4 - 2 * ga)) = 2 * Ds * ws / (ga * vb) - Ds * ws / vb := by
  field_simp
  ring

end WallLossAndDecayLengthOf
